import Mathlib

/-!
# Floating guard ring beside a reverse-biased p⁺n junction: ring voltage and fields

A one-sided p⁺n junction at x=0 has reverse bias V1, zero built-in potential, uniform donor density N and permittivity ε; k1=qN/ε, with q the elementary charge. The field magnitude is k1·(W1−x) up to the depletion width W1, so V1=k1·W1²/2.

A narrow, uncharged floating ring at x=s takes the local potential. With u1=s/W1≤1, its voltage is V1·u1·(2−u1): a rectangle area 2·V1·u1 minus a corner area V1·u1². A parameter change keeping the ring in the depleted layer multiplies these areas by a1 and b1 respectively; V1 and u1 are values before the change.

Alternatively, an n⁺ region at potential V1 ends the lightly doped material at x=d1, with s<d1<W1 and W1 keeping its original value. The field then has slope −k1 and integral V1 over 0<x<d1, so the junction field is V1/d1+k1·d1/2.
-/

open Real

namespace FloatingGuardRingBesideAReverse

/-- When the rectangle area is multiplied by a1 and the corner area by b1, the ratio of the new ring voltage to the old one equals a1 + (a1 − b1)·u1/(2 − u1). -/
theorem ring_voltage_ratio_after_scaling_areas (V1 a1 b1 u1 : ℝ) (hV1 : 0 < V1) (ha1 : 0 < a1) (hb1 : 0 < b1) (hu1 : 0 < u1)
    (hne : V1 * u1 * (2 - u1) ≠ 0) (hne1 : 2 - u1 ≠ 0) :
    (a1 * 2 * V1 * u1 - b1 * V1 * u1 ^ 2) / (V1 * u1 * (2 - u1)) = a1 + (a1 - b1) * u1 / (2 - u1) := by
  field_simp
  ring

/-- With the lightly doped region ended at d1, the junction field k1·W1²/(2·d1) + k1·d1/2 equals the original junction field k1·W1 plus a lift k1·(W1 − d1)²/(2·d1). -/
theorem shortened_region_junction_field_eq_original_plus_lift (k1 W1 d1 : ℝ) (hk1 : 0 < k1) (hW1 : 0 < W1) (hd1 : 0 < d1) :
    k1 * W1 ^ 2 / (2 * d1) + k1 * d1 / 2 = k1 * W1 + k1 * (W1 - d1) ^ 2 / (2 * d1) := by
  field_simp
  ring

/-- The field at the n⁺ boundary, which is the junction field of the shortened region minus the drop k1·d1, equals k1·(W1² − d1²)/(2·d1). -/
theorem shortened_region_field_at_boundary (k1 W1 d1 : ℝ) (hk1 : 0 < k1) (hW1 : 0 < W1) (hd1 : 0 < d1) :
    k1 * W1 ^ 2 / (2 * d1) + k1 * d1 / 2 - k1 * d1 = k1 * (W1 ^ 2 - d1 ^ 2) / (2 * d1) := by
  field_simp
  ring

end FloatingGuardRingBesideAReverse
